import Mathlib

/-!
# The sextic centrifugal distortion constant of a diatomic molecule

A diatomic molecule rotates in one isolated electronic state without electronic angular momentum (Born–Oppenheimer approximation). Its potential is V = Aξ²(1 + a1·ξ + …), with ξ = (r − rₑ)/rₑ the relative bond stretch and a1 the cubic anharmonicity. Vibration is taken as harmonic about the minimum of V plus the rotational energy. With X = J(J+1), this minimum has the value BₑX − DₑX² + HₑX³ + …, and the vibrational wavenumber is ωₑ − αₑX + …. All energies are wavenumbers.

In the theorems, B is the rotational constant Bₑ, w the harmonic wavenumber ωₑ, al the vibration–rotation constant αₑ, and n = J + 1 labels the rotational line J → J + 1. The relations Dₑ = 4B³/w², Hₑ = 16B⁵(3 + a1)/w⁴ and αₑ = −6B²(1 + a1)/w, which follow from expanding about the minimum, are taken as given.
-/

open Real

namespace TheSexticCentrifugalDistortionConstantOf

/-- For positive B and w, the expression 16B⁵(3 + a1)/w⁴ for Hₑ equals 2Dₑ(12B² − αₑw)/(3w²), with Dₑ written as 4B³/w² and −αₑw as 6B²(1 + a1). -/
theorem sextic_constant_in_terms_of_quartic_constant (B w a1 : ℝ) (hB : 0 < B) (hw : 0 < w) :
    16 * B ^ 5 * (3 + a1) / w ^ 4 = 2 * (4 * B ^ 3 / w ^ 2) * (12 * B ^ 2 + 6 * B ^ 2 * (1 + a1)) / (3 * w ^ 2) := by
  ring

/-- At fixed B and w, al times the derivative with respect to al of the factor 12B² − al·w in Hₑ equals −al·w. -/
theorem alpha_times_derivative_of_sextic_factor (B w al : ℝ) (hB : 0 < B) (hw : 0 < w) (hal : 0 < al) :
    al * deriv (fun al ↦ 12 * B ^ 2 - al * w) al = (-al) * w := by
  have hder : HasDerivAt (fun al ↦ 12 * B ^ 2 - al * w) _ al :=
    ((hasDerivAt_id' _).mul_const w).const_sub (12 * B ^ 2)
  rw [hder.deriv]
  ring

end TheSexticCentrifugalDistortionConstantOf
